import Mathlib

/-!
# Rescaling exponents of the bias and the quartic coupling for a two-site defect in a sub-Ohmic bath

An electron tunnels between two sites of a defect and couples to a bath of oscillators whose spectral density at low frequency Ω is proportional to Ω^sg. The bath exponent sg is sub-Ohmic, 0 < sg < 1; the theorems assume only 0 < sg. As a premise, the site variable ±1 is replaced by a real field φ in imaginary time τ. Its action contains a bath term proportional to |ω|^sg |φ_ω|² at frequency ω, a bias term −h∫φ dτ and a quartic term (u/4)∫φ⁴ dτ. Under the rescaling τ = bτ′, keeping the bath term fixed requires φ = b^(−(1 − sg)/2) φ′. In the bias and quartic terms, dτ therefore contributes 1 to the exponent of b, and each factor of φ contributes −(1 − sg)/2. The theorems add up these contributions.
-/

open Real

namespace RescalingExponentsOfTheBiasAnd

/-- The exponent of b for the bias h, with one time integral and one factor of the field, is 1 − (1 − sg)/2, which equals (1 + sg)/2. -/
theorem bias_rescaling_exponent (sg : ℝ) (hsg : 0 < sg) :
    1 - (1 - sg) / 2 = (1 + sg) / 2 := by
  ring

/-- The exponent of b for the quartic coupling u near u = 0, with one time integral and four factors of the field, is 1 − 4(1 − sg)/2, which equals 2·sg − 1. -/
theorem quartic_coupling_rescaling_exponent (sg : ℝ) (hsg : 0 < sg) :
    1 - 4 * (1 - sg) / 2 = 2 * sg - 1 := by
  ring

end RescalingExponentsOfTheBiasAnd
